import Mathlib

/-!
# Cobalt etched by oxygen and acetylacetone: oxide thickness and recession rate

A flat cobalt layer meets oxygen and acetylacetone simultaneously, at constant temperature and gas composition. In this model, diffusion-controlled oxidation thickens a uniform oxide film of thickness xx at speed KK/(2·xx), where KK is the oxidation constant. Acetylacetone removes oxide, but no metal, at a speed vv independent of xx and KK. The net film growth rate is thus KK/(2·xx) − vv, which vanishes at the steady thickness xs = KK/(2·vv). The constant Pilling–Bedworth ratio RR is the volume per cobalt atom in the oxide divided by that in the metal, so the metal recedes at the rate KK/(2·RR·xx). The recession hh is the distance the metal–oxide interface has moved since the start, when the oxide thickness was xo. The variable z is the time since a bare surface began oxidizing without removal.
-/

open Real

namespace CobaltEtchedByOxygenAndAcetylacetone

/-- For positive times z, the oxide thickness √(KK·z) grows at a speed equal to KK divided by twice that thickness, which is the film equation without removal. -/
theorem parabolic_growth_solves_oxidation_law (KK z : ℝ) (hKK : 0 < KK) (hz : 0 < z) :
    deriv (fun z ↦ √(KK * z)) z = KK / (2 * √(KK * z)) := by
  have hder : HasDerivAt (fun z ↦ √(KK * z)) _ z :=
    ((hasDerivAt_id' _).const_mul KK).sqrt (by positivity)
  rw [hder.deriv]
  ring

/-- The net film growth rate KK/(2·xx) − vv equals vv times the difference between the steady thickness KK/(2·vv) and the current thickness xx, divided by xx. -/
theorem net_growth_rate_in_terms_of_steady_thickness (xx KK vv : ℝ) (hxx : 0 < xx) (hKK : 0 < KK) (hvv : 0 < vv) :
    KK / (2 * xx) - vv = vv * (KK / (2 * vv) - xx) / xx := by
  field_simp

/-- At the steady oxide thickness KK/(2·vv), the recession rate of the metal equals vv/RR, whatever the positive oxidation constant KK. -/
theorem steady_recession_rate_independent_of_oxidation_constant (KK vv RR : ℝ) (hKK : 0 < KK) (hvv : 0 < vv) (hRR : 0 < RR) :
    KK / (2 * RR * (KK / (2 * vv))) = vv / RR := by
  field_simp

/-- The etch-time expression (RR·hh − (xs − xo)·(1 − exp(−RR·hh/xs)))/vv has derivative 2·RR·x/(2·vv·xs) with respect to the recession hh, where x stands for xs − (xs − xo)·exp(−RR·hh/xs). With 2·vv·xs as the oxidation constant, this is the reciprocal of the recession rate at oxide thickness x. -/
theorem etch_time_derivative_is_reciprocal_recession_rate (vv RR hh xs xo : ℝ) (hvv : 0 < vv) (hRR : 0 < RR) (hhh : 0 < hh) (hxs : 0 < xs)
    (hxo : 0 < xo) :
    deriv (fun hh ↦ (RR * hh - (xs - xo) * (1 - exp ((-RR) * hh / xs))) / vv) hh = 2 * RR * (xs - (xs - xo) * exp ((-RR) * hh / xs)) / (2 * vv * xs) := by
  have hder : HasDerivAt (fun hh ↦ (RR * hh - (xs - xo) * (1 - exp ((-RR) * hh / xs))) / vv) _ hh :=
    (((hasDerivAt_id' _).const_mul RR).fun_sub (((((hasDerivAt_id' _).const_mul (-RR)).div_const xs).exp.const_sub 1).const_mul (xs - xo))).div_const vv
  rw [hder.deriv]
  field_simp

end CobaltEtchedByOxygenAndAcetylacetone
